import Mathlib

/-!
# Junction-to-ambient thermal resistance of a package with a case-to-board shunt

An electronic package in steady state releases all its power at the junction. Heat reaches a common ambient through the case and through the board, each at a single temperature, and a shunt may conduct heat directly between case and board. The branch resistances are positive and independent of temperature: a from junction to case, b from junction to board, u from case to ambient and v from board to ambient. S is their sum. Without the shunt, th0 is the junction-to-ambient resistance, and delta is the case temperature minus the board temperature, per unit power. Rt is the amount by which this temperature difference falls per unit of heat flow through the shunt from case to board.
-/

open Real

namespace JunctionToAmbientThermalResistanceOf

/-- The derivative of the junction-to-ambient resistance without the shunt with respect to the junction-to-case resistance a is (b + v)²/S². -/
theorem deriv_unshunted_resistance_wrt_junction_to_case (a b u v S : ℝ) (ha : 0 < a) (hb : 0 < b) (hu : 0 < u) (hv : 0 < v)
    (eS : S = a + b + u + v) :
    deriv (fun a ↦ (a + u) * (b + v) / (a + b + u + v)) a = (b + v) ^ 2 / S ^ 2 := by
  subst eS
  have hder : HasDerivAt (fun a ↦ (a + u) * (b + v) / (a + b + u + v)) _ a :=
    (((hasDerivAt_id' _).add_const u).mul_const (b + v)).fun_div ((((hasDerivAt_id' _).add_const b).add_const u).add_const v) (by positivity)
  rw [hder.deriv]
  ring

/-- The derivative of the junction-to-ambient resistance without the shunt with respect to the junction-to-board resistance b is (a + u)²/S². -/
theorem deriv_unshunted_resistance_wrt_junction_to_board (a b u v S : ℝ) (ha : 0 < a) (hb : 0 < b) (hu : 0 < u) (hv : 0 < v)
    (eS : S = a + b + u + v) :
    deriv (fun b ↦ (a + u) * (b + v) / (a + b + u + v)) b = (a + u) ^ 2 / S ^ 2 := by
  subst eS
  have hder : HasDerivAt (fun b ↦ (a + u) * (b + v) / (a + b + u + v)) _ b :=
    (((hasDerivAt_id' _).add_const v).const_mul (a + u)).fun_div ((((hasDerivAt_id' _).const_add a).add_const u).add_const v) (by positivity)
  rw [hder.deriv]
  ring

end JunctionToAmbientThermalResistanceOf
